import Mathlib

/-!
# Depletion layer in a p⁺ SiGe gate with a positively charged oxide interface

A uniformly doped p⁺ SiGe gate meets an oxide at x = 0 and fills x > 0. Positive interface charge has driven all holes out of a layer of width w. The gate beyond this layer is neutral, and the oxide is free of charge and field.

The elementary charge is q, the density of ionised acceptors is a, the absolute permittivity of the gate is s, and the number of positive elementary charges per area at the interface is n. In the layer, the electrostatic potential relative to the neutral interior is q·a·(w − x)²/(2·s). The field energy per area is q²·n³/(6·s·a).
-/

open Real

namespace DepletionLayerInAPSige

/-- For the parabolic potential of the depleted layer, the electric displacement into the gate at x = 0 is q·a·w, the magnitude of the acceptor charge per area in the layer. -/
theorem interface_displacement_eq_acceptor_charge_magnitude (w a s q : ℝ) (hw : 0 < w) (ha : 0 < a) (hs : 0 < s) (hq : 0 < q) :
    (-s) * deriv (fun x ↦ q * a * (w - x) ^ 2 / (2 * s)) 0 = q * a * w := by
  have hder : HasDerivAt (fun x ↦ q * a * (w - x) ^ 2 / (2 * s)) _ 0 :=
    ((((hasDerivAt_id' _).const_sub w).fun_pow 2).const_mul (q * a)).div_const (2 * s)
  rw [hder.deriv]
  field_simp
  ring

/-- The derivative of the field energy per area with respect to the number n of interface charges per area, divided by the elementary charge, is q·n²/(2·s·a). -/
theorem field_energy_derivative_per_elementary_charge (a s q n : ℝ) (ha : 0 < a) (hs : 0 < s) (hq : 0 < q) (hn : 0 < n) :
    deriv (fun n ↦ q ^ 2 * n ^ 3 / (6 * s * a)) n / q = q * n ^ 2 / (2 * s * a) := by
  have hder : HasDerivAt (fun n ↦ q ^ 2 * n ^ 3 / (6 * s * a)) _ n :=
    (((hasDerivAt_id' _).fun_pow 3).const_mul (q ^ 2)).div_const (6 * s * a)
  rw [hder.deriv]
  field_simp
  ring

end DepletionLayerInAPSige
